# Occupied-orbital invariance of a model triples energy, and a two-orbital case where T0 differs

## One virtual triple, all occupied triples

Choose virtual orbitals that diagonalise the virtual Fock block, fix three of them, and let e be the sum of their energies. The occupied orbitals are labelled by a finite type `n`, their real Fock matrix is F, and the tensor W(i,j,k) drives the triple excitations out of occupied orbitals i, j, k.

```lean
import Mathlib

open Matrix
open scoped Kronecker

namespace PerturbativeTriples

noncomputable section

variable {n : Type*} [Fintype n] [DecidableEq n]
```

The denominator D is a matrix on triples of occupied indices:

D = e − (F⊗1⊗1 + 1⊗F⊗1 + 1⊗1⊗F)

With this sign D is positive when the virtual orbitals lie well above the occupied ones.

```lean
/-- The triples denominator: the energy sum `e` of three fixed virtual orbitals minus the
threefold Kronecker sum of the occupied Fock matrix `F`. -/
def denominator (F : Matrix n n ℝ) (e : ℝ) : Matrix (n × n × n) (n × n × n) ℝ :=
  e • (1 : Matrix (n × n × n) (n × n × n) ℝ) -
    (F ⊗ₖ ((1 : Matrix n n ℝ) ⊗ₖ (1 : Matrix n n ℝ)) +
      (1 : Matrix n n ℝ) ⊗ₖ (F ⊗ₖ (1 : Matrix n n ℝ)) +
      (1 : Matrix n n ℝ) ⊗ₖ ((1 : Matrix n n ℝ) ⊗ₖ F))
```

Positivity means xᵀDx > 0 for every nonzero tensor x. It does not include symmetry of F.

```lean
/-- The quadratic form of the triples denominator is positive on every nonzero tensor. -/
def PositiveDenominator (F : Matrix n n ℝ) (e : ℝ) : Prop :=
  ∀ x : n × n × n → ℝ, x ≠ 0 → 0 < x ⬝ᵥ (denominator F e *ᵥ x)
```

The amplitudes are called A below, and T stands for an arbitrary tensor:

A = −D⁻¹W

E = −WᵀD⁻¹W

Lean gives a singular matrix the inverse zero, so these definitions carry their physical meaning only when D is invertible.

```lean
/-- The triples amplitudes `A = -D⁻¹ W`, for an invertible denominator `D`. -/
def amplitudes (F : Matrix n n ℝ) (e : ℝ) (W : n × n × n → ℝ) : n × n × n → ℝ :=
  -((denominator F e)⁻¹ *ᵥ W)

/-- The triples energy `E = -Wᵀ D⁻¹ W`, for an invertible denominator `D`. -/
def energy (F : Matrix n n ℝ) (e : ℝ) (W : n × n × n → ℝ) : ℝ :=
  -(W ⬝ᵥ ((denominator F e)⁻¹ *ᵥ W))
```

An orbital rotation U acts on all three indices through R = U⊗U⊗U.

```lean
/-- The orbital rotation `U` acting on all three occupied indices. -/
def rotation (U : Matrix n n ℝ) : Matrix (n × n × n) (n × n × n) ℝ :=
  U ⊗ₖ (U ⊗ₖ U)
```

The T0 energy keeps only the diagonal of F:

g(i,j,k) = e − F(i,i) − F(j,j) − F(k,k)

E(T0) = −Σ W(i,j,k)² / g(i,j,k)

```lean
/-- The orbital-energy denominator built from the diagonal of the Fock matrix alone. -/
def gap (F : Matrix n n ℝ) (e : ℝ) (p : n × n × n) : ℝ :=
  e - F p.1 p.1 - F p.2.1 p.2.1 - F p.2.2 p.2.2

/-- The T0 energy, which drops the off-diagonal Fock elements; its domain is that
no orbital-energy denominator vanishes. -/
def t0Energy (F : Matrix n n ℝ) (e : ℝ) (W : n × n × n → ℝ) : ℝ :=
  -∑ p, W p ^ 2 / gap F e p
```

This is the quadratic core of a perturbative triples correction, not the full (T) energy. There is no singles contribution, no sum over virtual triples and no spin or permutation factor, and W need not be antisymmetric. The one- and two-orbital examples below use this freedom: they excite three electrons out of one orbital, which the Pauli principle forbids, so they test the algebra and do not describe physical systems.

## Positivity: a gap between occupied and virtual energies

For symmetric F with eigenvalues ε(i), the eigenvalues of D are e − ε(i) − ε(j) − ε(k). Positivity then says that e exceeds every sum of three occupied energies, repeated orbitals included.

In components, D couples each occupied index in turn:

(DT)(i,j,k) = e T(i,j,k) − Σ_l [F(i,l) T(l,j,k) + F(j,l) T(i,l,k) + F(k,l) T(i,j,l)]

`denominator_mulVec` obtains this by expanding the Kronecker products and collapsing the sums over identity matrices.

```lean
/-- The denominator acting on amplitudes, in components: the Fock matrix couples
each occupied index in turn. -/
theorem denominator_mulVec (F : Matrix n n ℝ) (e : ℝ) (T : n × n × n → ℝ) (i j k : n) :
    (denominator F e *ᵥ T) (i, j, k) = e * T (i, j, k) -
      ((∑ l, F i l * T (l, j, k)) + (∑ l, F j l * T (i, l, k)) +
        (∑ l, F k l * T (i, j, l))) := by
  simp only [denominator, Matrix.mulVec, dotProduct, Matrix.sub_apply, Matrix.add_apply,
    Matrix.smul_apply, smul_eq_mul, Matrix.kroneckerMap_apply, Matrix.one_apply,
    Fintype.sum_prod_type, sub_mul, add_mul,
    Finset.sum_sub_distrib, Finset.sum_add_distrib, mul_ite, ite_mul, mul_one, mul_zero,
    one_mul, zero_mul, Finset.sum_ite_irrel, Finset.sum_const_zero, Finset.sum_ite_eq,
    Finset.mem_univ, if_true]
```

If Dv = 0 for some v ≠ 0, then vᵀDv = 0, which contradicts positivity. So D is invertible, and DT = −W holds exactly when T = A. `amplitude_iff` follows this argument, with a nonzero determinant standing for invertibility.

```lean
/-- For a positive denominator, the amplitude equation `D T = -W` has exactly one solution,
the triples amplitudes. -/
theorem amplitude_iff {F : Matrix n n ℝ} {e : ℝ} {W T : n × n × n → ℝ}
    (hpos : PositiveDenominator F e) :
    denominator F e *ᵥ T = -W ↔ T = amplitudes F e W := by
  -- a null vector of the denominator would contradict positivity
  have hdet : (denominator F e).det ≠ 0 := by
    intro h
    obtain ⟨v, hv, h0⟩ := Matrix.exists_mulVec_eq_zero_iff.mpr h
    have h1 := hpos v hv
    rw [h0, dotProduct_zero] at h1
    exact lt_irrefl _ h1
  have hu : IsUnit (denominator F e).det := isUnit_iff_ne_zero.mpr hdet
  constructor
  · intro h
    have h2 : W = -(denominator F e *ᵥ T) := by rw [h, neg_neg]
    rw [amplitudes, h2, Matrix.mulVec_neg, neg_neg, Matrix.mulVec_mulVec,
      Matrix.nonsing_inv_mul _ hu, Matrix.one_mulVec]
  · intro h
    rw [h, amplitudes, Matrix.mulVec_neg, Matrix.mulVec_mulVec,
      Matrix.mul_nonsing_inv _ hu, Matrix.one_mulVec]
```

Inserting A into the definition of E gives E = WᵀA.

```lean
/-- The triples energy is the contraction of `W` with the triples amplitudes. -/
theorem energy_eq (F : Matrix n n ℝ) (e : ℝ) (W : n × n × n → ℝ) :
    energy F e W = W ⬝ᵥ amplitudes F e W := by
  rw [energy, amplitudes, dotProduct_neg]
```

Without positivity the equation may have no solution: for a single orbital with e = 3F, D is zero and no T satisfies DT = −W unless W = 0.

## Orthogonality: one orthonormal occupied set replaced by another

The condition UᵀU = 1 says that U relates two real orthonormal sets spanning the same occupied space, such as canonical and localised orbitals. Put F′ = UFUᵀ and let D′ be its denominator. Then

F′U = UFUᵀU = UF

In the first slot this gives

(F′⊗1⊗1)R = (F′U)⊗U⊗U = (UF)⊗U⊗U = R(F⊗1⊗1)

and the other two slots work alike, so D′R = RD.

```lean
/-- An orthogonal orbital rotation intertwines the denominators of the rotated and the
original Fock matrix. -/
theorem denominator_mul_rotation (F : Matrix n n ℝ) (e : ℝ) {U : Matrix n n ℝ}
    (hU : Uᵀ * U = 1) :
    denominator (U * F * Uᵀ) e * rotation U = rotation U * denominator F e := by
  have h : U * F * Uᵀ * U = U * F := by rw [Matrix.mul_assoc, hU, Matrix.mul_one]
  simp only [denominator, rotation, Matrix.sub_mul, Matrix.mul_sub, Matrix.add_mul,
    Matrix.mul_add, Matrix.smul_mul, Matrix.mul_smul, ← Matrix.mul_kronecker_mul, h,
    Matrix.one_mul, Matrix.mul_one]
```

Orthogonality enters a second time through RᵀR = 1, which gives (Rx)ᵀ(Ry) = xᵀy.

```lean
/-- An orthogonal orbital rotation preserves the scalar product of three-index tensors. -/
theorem rotation_dotProduct {U : Matrix n n ℝ} (hU : Uᵀ * U = 1) (x y : n × n × n → ℝ) :
    (rotation U *ᵥ x) ⬝ᵥ (rotation U *ᵥ y) = x ⬝ᵥ y := by
  have ht : (rotation U)ᵀ = rotation Uᵀ := by
    ext p q
    rfl
  have h : rotation Uᵀ * rotation U = 1 := by
    simp only [rotation, ← Matrix.mul_kronecker_mul, hU, Matrix.one_kronecker_one]
  rw [Matrix.dotProduct_mulVec, ← Matrix.mulVec_transpose, Matrix.mulVec_mulVec, ht, h,
    Matrix.one_mulVec]
```

Three conclusions follow. Any nonzero x can be written as Ry with y = Rᵀx ≠ 0, so

xᵀD′x = (Ry)ᵀ(RDy) = yᵀDy > 0

and D′ is positive. Next,

D′(RA) = RDA = −RW

so by uniqueness RA is the amplitude tensor of the rotated problem. Finally,

E′ = (RW)ᵀ(RA) = WᵀA = E

`rotation_invariance` states these three facts together. In its proof `hD` is the intertwining relation applied to a tensor, `hp` the positivity of D′, and `ha` the uniqueness step. Symmetry of F is not assumed.

```lean
/-- For a positive denominator, an orthogonal rotation of the occupied orbitals keeps the
denominator positive, rotates the amplitudes and leaves the triples energy unchanged. -/
theorem rotation_invariance {F U : Matrix n n ℝ} {e : ℝ} (W : n × n × n → ℝ)
    (hU : Uᵀ * U = 1) (hpos : PositiveDenominator F e) :
    PositiveDenominator (U * F * Uᵀ) e ∧
      amplitudes (U * F * Uᵀ) e (rotation U *ᵥ W) = rotation U *ᵥ amplitudes F e W ∧
      energy (U * F * Uᵀ) e (rotation U *ᵥ W) = energy F e W := by
  have hD : ∀ y, denominator (U * F * Uᵀ) e *ᵥ (rotation U *ᵥ y) =
      rotation U *ᵥ (denominator F e *ᵥ y) := by
    intro y
    rw [Matrix.mulVec_mulVec, denominator_mul_rotation F e hU, ← Matrix.mulVec_mulVec]
  have hp : PositiveDenominator (U * F * Uᵀ) e := by
    intro x hx
    -- write x as the rotation of another nonzero tensor
    have hR : rotation U * rotation Uᵀ = 1 := by
      simp only [rotation, ← Matrix.mul_kronecker_mul, mul_eq_one_comm.mp hU,
        Matrix.one_kronecker_one]
    have hxy : rotation U *ᵥ (rotation Uᵀ *ᵥ x) = x := by
      rw [Matrix.mulVec_mulVec, hR, Matrix.one_mulVec]
    have hy : rotation Uᵀ *ᵥ x ≠ 0 := by
      intro h
      apply hx
      rw [← hxy, h, Matrix.mulVec_zero]
    have h1 := hpos _ hy
    rw [← rotation_dotProduct hU, ← hD, hxy] at h1
    exact h1
  have h0 : denominator F e *ᵥ amplitudes F e W = -W := (amplitude_iff hpos).mpr rfl
  -- the rotated amplitudes solve the rotated amplitude equation
  have ha : rotation U *ᵥ amplitudes F e W =
      amplitudes (U * F * Uᵀ) e (rotation U *ᵥ W) :=
    (amplitude_iff hp).mp (by rw [hD, h0, Matrix.mulVec_neg])
  refine ⟨hp, ha.symm, ?_⟩
  rw [energy_eq, energy_eq, ← ha, rotation_dotProduct hU]
```

If U is not orthogonal, the new orbitals are not orthonormal. The formulas here contain no overlap matrix, so the energy they give can then change. For one orbital with F = 0, e > 0 and U = 2, W becomes 8W and E is multiplied by 64.

## Symmetry: a Hermitian Fock operator in real orbitals

The condition Fᵀ = F makes D symmetric, and it is needed for the variational property. Consider the Hylleraas functional

J(T) = TᵀDT + 2WᵀT

Since DA = −W and Dᵀ = D, the cross term is AᵀDT = (DA)ᵀT = −WᵀT. Therefore

(T − A)ᵀD(T − A) = TᵀDT + WᵀT + WᵀT − AᵀW = J(T) − E

By positivity the left side is greater than zero unless T = A. Hence E is the minimum of J, attained only at the amplitudes. In `hylleraas_bound`, `hsym` is the cross term and `key` the completed square; the proof then separates T = A from T ≠ A.

```lean
/-- For a symmetric Fock matrix and a positive denominator, the triples energy is the minimum
of the Hylleraas functional, attained only at the triples amplitudes. -/
theorem hylleraas_bound {F : Matrix n n ℝ} {e : ℝ} (W T : n × n × n → ℝ)
    (hF : Fᵀ = F) (hpos : PositiveDenominator F e) :
    energy F e W ≤ T ⬝ᵥ (denominator F e *ᵥ T) + 2 * (W ⬝ᵥ T) ∧
      (T ⬝ᵥ (denominator F e *ᵥ T) + 2 * (W ⬝ᵥ T) = energy F e W ↔
        T = amplitudes F e W) := by
  have hs : (denominator F e)ᵀ = denominator F e := by
    simp only [denominator, Matrix.transpose_sub, Matrix.transpose_add,
      Matrix.transpose_smul, Matrix.transpose_one, ← Matrix.kroneckerMap_transpose, hF]
  have h0 : denominator F e *ᵥ amplitudes F e W = -W := (amplitude_iff hpos).mpr rfl
  have hsym : amplitudes F e W ⬝ᵥ (denominator F e *ᵥ T) = -(W ⬝ᵥ T) := by
    rw [Matrix.dotProduct_mulVec, ← Matrix.mulVec_transpose, hs, h0, neg_dotProduct]
  -- complete the square around the exact amplitudes
  have key : T ⬝ᵥ (denominator F e *ᵥ T) + 2 * (W ⬝ᵥ T) - energy F e W =
      (T - amplitudes F e W) ⬝ᵥ (denominator F e *ᵥ (T - amplitudes F e W)) := by
    simp only [Matrix.mulVec_sub, h0, sub_dotProduct, dotProduct_sub, dotProduct_neg,
      energy_eq]
    rw [hsym, dotProduct_comm T W, dotProduct_comm (amplitudes F e W) W]
    ring
  by_cases h : T = amplitudes F e W
  · rw [sub_eq_zero.mpr h, zero_dotProduct] at key
    exact ⟨by linarith, fun _ => h, fun _ => by linarith⟩
  · have h1 := hpos _ (sub_ne_zero.mpr h)
    exact ⟨by linarith, fun h2 => by linarith, fun h2 => absurd h2 h⟩
```

Without symmetry, J sees only the symmetric part of D. Its stationary point solves (D + Dᵀ)T = −2W, which in general is not the amplitude equation.

## Diagonality: canonical occupied orbitals

If F is diagonal with entries ε(i), then D is diagonal with entries

g(i,j,k) = e − ε(i) − ε(j) − ε(k)

Testing positivity on a unit tensor shows g(i,j,k) > 0. The amplitude equation separates into A(i,j,k) = −W(i,j,k)/g(i,j,k), and E = WᵀA is the T0 energy. `energy_diagonal` takes the same steps: `hD` for the diagonal form, `hd` for the nonzero gaps, `hT` for the division.

```lean
/-- For a diagonal Fock matrix with positive denominator, the T0 energy is the
triples energy. -/
theorem energy_diagonal {ε : n → ℝ} {e : ℝ} (W : n × n × n → ℝ)
    (hpos : PositiveDenominator (diagonal ε) e) :
    energy (diagonal ε) e W = t0Energy (diagonal ε) e W := by
  have hD : denominator (diagonal ε) e = diagonal (gap (diagonal ε) e) := by
    ext ⟨i, j, k⟩ ⟨a, b, c⟩
    by_cases hi : i = a <;> by_cases hj : j = b <;> by_cases hk : k = c <;>
      simp [denominator, gap, hi, hj, hk]
    ring
  have hd : ∀ p, gap (diagonal ε) e p ≠ 0 := by
    intro p
    have h := hpos (Pi.single p (1 : ℝ)) (by simp)
    rw [hD, single_dotProduct, Matrix.mulVec_diagonal, Pi.single_eq_same, one_mul,
      mul_one] at h
    exact h.ne'
  -- divide the amplitude equation component by component
  have hT : (fun p => -(W p / gap (diagonal ε) e p)) = amplitudes (diagonal ε) e W := by
    apply (amplitude_iff hpos).mp
    rw [hD]
    funext p
    have h := hd p
    simp only [Matrix.mulVec_diagonal, Pi.neg_apply]
    field_simp
  rw [energy_eq, ← hT]
  simp only [dotProduct, t0Energy, ← Finset.sum_neg_distrib]
  apply Finset.sum_congr rfl
  intro p _
  ring
```

For other orbitals, invariance carries the result over: rotate to a basis where F is diagonal, rotate W with it, and evaluate T0 there. `energy_canonical` takes the diagonalising U as given; for symmetric F the spectral theorem supplies one.

```lean
/-- If the denominator is positive and a given orthogonal rotation diagonalises the Fock matrix, the
triples energy is the T0 energy evaluated in the rotated orbitals. -/
theorem energy_canonical {F U : Matrix n n ℝ} {ε : n → ℝ} {e : ℝ} (W : n × n × n → ℝ)
    (hU : Uᵀ * U = 1) (hpos : PositiveDenominator F e) (hdiag : U * F * Uᵀ = diagonal ε) :
    energy F e W = t0Energy (diagonal ε) e (rotation U *ᵥ W) := by
  obtain ⟨hp, -, hE⟩ := rotation_invariance W hU hpos
  rw [hdiag] at hp hE
  rw [← hE]
  exact energy_diagonal _ hp
```

## Off-diagonal coupling: −12/35 against −1/4

Without diagonality, T0 can miss the energy even when the other conditions hold. Take two occupied orbitals of zero diagonal energy coupled by a unit Fock element:

F = [[0,1],[1,0]], e = 4, W(0,0,0) = 1, all other W = 0

```lean
/-- Two occupied orbitals of zero diagonal energy coupled by a unit Fock element. -/
def mixingFock : Matrix (Fin 2) (Fin 2) ℝ := !![0, 1; 1, 0]
```

The eigenvalues of F are ±1, with normalised eigenvectors (1,±1)/√2. In that basis each of the eight components of W has square 1/8, and D has eigenvalues 1, 3, 5, 7 with multiplicities 1, 3, 3, 1. Hence

E = −(1/8)(1 + 3/3 + 3/5 + 1/7) = −12/35

In the original basis every diagonal gap is 4, so T0 gives −1/4.

`t0_not_exact` takes a different route to the same numbers. It proves positivity by writing xᵀDx as Σx² plus squared differences between entries that differ in one index. It then supplies all eight amplitudes explicitly, checks them in the component equation, and reads E off the entry A(0,0,0) = −12/35.

```lean
/-- T0 is not exact: for the symmetric two-orbital mixing Fock matrix, `e = 4` and `W` the
first basis tensor, the denominator is positive, the triples energy is `-12/35` and the
T0 energy is `-1/4`. -/
theorem t0_not_exact :
    mixingFockᵀ = mixingFock ∧ PositiveDenominator mixingFock 4 ∧
      energy mixingFock 4 (Pi.single (0, 0, 0) 1) = -12 / 35 ∧
      t0Energy mixingFock 4 (Pi.single (0, 0, 0) 1) = -1 / 4 := by
  have h00 : mixingFock 0 0 = 0 := by simp [mixingFock]
  have h01 : mixingFock 0 1 = 1 := by simp [mixingFock]
  have h10 : mixingFock 1 0 = 1 := by simp [mixingFock]
  have h11 : mixingFock 1 1 = 0 := by simp [mixingFock]
  have hpos : PositiveDenominator mixingFock 4 := by
    intro x hx
    -- the quadratic form is a sum of squares
    have key : x ⬝ᵥ (denominator mixingFock 4 *ᵥ x) = (∑ p, x p ^ 2) +
        ∑ i : Fin 2, ∑ j : Fin 2, ((x (0, i, j) - x (1, i, j)) ^ 2 +
          (x (i, 0, j) - x (i, 1, j)) ^ 2 + (x (i, j, 0) - x (i, j, 1)) ^ 2) := by
      simp only [dotProduct, Fintype.sum_prod_type, Fin.sum_univ_two, denominator_mulVec,
        h00, h01, h10, h11]
      ring
    obtain ⟨p, hp⟩ := Function.ne_iff.mp hx
    have h1 : 0 < ∑ p, x p ^ 2 :=
      Finset.sum_pos' (fun _ _ => sq_nonneg _) ⟨p, Finset.mem_univ _,
        sq_pos_of_ne_zero (show x p ≠ 0 from hp)⟩
    have h2 : 0 ≤ ∑ i : Fin 2, ∑ j : Fin 2, ((x (0, i, j) - x (1, i, j)) ^ 2 +
        (x (i, 0, j) - x (i, 1, j)) ^ 2 + (x (i, j, 0) - x (i, j, 1)) ^ 2) := by
      positivity
    linarith
  refine ⟨?_, hpos, ?_, ?_⟩
  · ext i j
    fin_cases i <;> fin_cases j <;> simp [mixingFock]
  · -- the explicit solution of the amplitude equation
    have hA := (amplitude_iff (W := Pi.single (0, 0, 0) 1)
      (T := fun p => (![![![-12 / 35, -13 / 105], ![-13 / 105, -8 / 105]],
        ![![-13 / 105, -8 / 105], ![-8 / 105, -2 / 35]]] :
          Fin 2 → Fin 2 → Fin 2 → ℝ) p.1 p.2.1 p.2.2) hpos).mp (by
        ext ⟨i, j, k⟩
        rw [denominator_mulVec]
        fin_cases i <;> fin_cases j <;> fin_cases k <;>
          norm_num [Fin.sum_univ_two, h00, h01, h10, h11, Pi.single_apply])
    rw [energy_eq, ← hA, single_dotProduct]
    norm_num
  · norm_num [t0Energy, gap, Fintype.sum_prod_type, Fin.sum_univ_two, h00, h11,
      Pi.single_apply]

end

end PerturbativeTriples
```

```lean
#print axioms PerturbativeTriples.rotation_invariance
#print axioms PerturbativeTriples.hylleraas_bound
#print axioms PerturbativeTriples.energy_canonical
#print axioms PerturbativeTriples.t0_not_exact
```

```
'PerturbativeTriples.rotation_invariance' depends on axioms: [propext, Classical.choice, Quot.sound]
'PerturbativeTriples.hylleraas_bound' depends on axioms: [propext, Classical.choice, Quot.sound]
'PerturbativeTriples.energy_canonical' depends on axioms: [propext, Classical.choice, Quot.sound]
'PerturbativeTriples.t0_not_exact' depends on axioms: [propext, Classical.choice, Quot.sound]
```

For calculations in localised occupied orbitals, this model with one fixed virtual triple shows that the coupled amplitude equations reproduce the canonical energy, while the T0 value can depend on the orbitals chosen.
